import Mathlib

/-!
# Hydrogen lost while quenching a Si(100) growth surface

A Si(100) surface with hydrogen coverage θ_g cools from temperature T₀ at constant rate q. Hydrogen is lost by first-order desorption with rate constant k = ν·exp(−E/(k_B·T)), with ν and E constant and no adsorption, leaving coverage θ_m. Continuing the ramp formally to T = 0 gives ln(θ_g/θ_m) = k(T₀)·k_B·T₀²·g/(E·q), where g = ∫₀^∞ exp(−w)/(1+z)² dw. Here z = w/x, with x = E/(k_B·T₀); equivalently z = T₀/T − 1.

Two runs with cooling rates q₁ and q₂ leave coverages whose natural logarithms are ya and yb, respectively, and p = q₂/q₁. Since ln(θ_g/θ_m) is proportional to 1/q, ln θ_g = ya − (yb − ya)/(1/p − 1). The measured coverages have independent relative standard errors s, so to first order the variance of ln θ_g is s² times the sum of its squared partial derivatives with respect to ya and yb.
-/

open Real

namespace HydrogenLostWhileQuenchingASi

/-- For z > 0, the factor 1/(1+z)² in the ramp integral exceeds its linear approximation 1 − 2z by exactly z²(3 + 2z)/(1+z)². -/
theorem ramp_factor_minus_linear_approximation (z : ℝ) (hz : 0 < z) :
    1 / (1 + z) ^ 2 - (1 - 2 * z) = z ^ 2 * (3 + 2 * z) / (1 + z) ^ 2 := by
  field_simp
  ring

/-- For z > 0, the quadratic approximation 1 − 2z + 3z² exceeds the factor 1/(1+z)² in the ramp integral by exactly z³(4 + 3z)/(1+z)². -/
theorem quadratic_approximation_minus_ramp_factor (z : ℝ) (hz : 0 < z) :
    1 - 2 * z + 3 * z ^ 2 - 1 / (1 + z) ^ 2 = z ^ 3 * (4 + 3 * z) / (1 + z) ^ 2 := by
  field_simp
  ring

/-- For a positive cooling-rate ratio p ≠ 1, the squared partial derivatives of ln θ_g = ya − (yb − ya)/(1/p − 1) with respect to the logarithmic coverages ya and yb sum to (p² + 1)/(p − 1)². -/
theorem log_growth_coverage_sum_of_squared_sensitivities (ya yb p : ℝ) (hp : 0 < p) (hne : 1 / p - 1 ≠ 0) (hne1 : (p - 1) ^ 2 ≠ 0) :
    (deriv (fun ya ↦ ya - (yb - ya) / (1 / p - 1)) ya) ^ 2 + (deriv (fun yb ↦ ya - (yb - ya) / (1 / p - 1)) yb) ^ 2 = (p ^ 2 + 1) / (p - 1) ^ 2 := by
  have hder1 : HasDerivAt (fun ya ↦ ya - (yb - ya) / (1 / p - 1)) _ ya :=
    (hasDerivAt_id' _).fun_sub (((hasDerivAt_id' _).const_sub yb).div_const (1 / p - 1))
  have hder2 : HasDerivAt (fun yb ↦ ya - (yb - ya) / (1 / p - 1)) _ yb :=
    (((hasDerivAt_id' _).sub_const ya).div_const (1 / p - 1)).const_sub ya
  rw [hder1.deriv, hder2.deriv]
  grind

end HydrogenLostWhileQuenchingASi
